import Mathlib

/-!
# Derivative identities for the thermodynamic functions of an ideal molecular gas

Identical, non-interacting molecules form a gas in thermal equilibrium. Boltzmann's constant is 1, t is the temperature and pp the pressure.

For fermion occupation, x = exp[(μ − ε)/t] for a state of energy ε at chemical potential μ. Elsewhere the gas is dilute, and translational and internal energies add.

In the three-level example, the internal levels have energies 0, a, b and degeneracies 1, 3, 5; qgen is their partition function and e1gen their mean energy. The translational partition function divided by the number of molecules is (√t)⁵/pp, with its constant factor set to 1.

A diatomic molecule is a rigid rotor and harmonic oscillator with rotational and vibrational temperatures θ_r and θ_v. In the rotational summand, x is the quantum number J, taken as real, and a = θ_r/t. In the heat capacity, a = θ_r and b = θ_v.
-/

open Real

namespace DerivativeIdentitiesForTheThermodynamicFunctions

/-- For a fermion state with grand partition function 1 + x, the mean occupation x · d ln(1 + x)/dx equals x/(1 + x). -/
theorem fermion_mean_occupation (x : ℝ) (hx : 0 < x) :
    x * deriv (fun x ↦ log (1 + x)) x = x / (1 + x) := by
  have hder : HasDerivAt (fun x ↦ log (1 + x)) _ x :=
    ((hasDerivAt_id' _).const_add 1).log (by positivity)
  rw [hder.deriv]
  ring

/-- For three levels with energies 0, a, b and degeneracies 1, 3, 5, t² times the temperature derivative of the logarithm of the partition function equals the mean internal energy e1gen. -/
theorem three_level_mean_energy_from_partition_function (a b t qgen e1gen : ℝ) (ha : 0 < a) (hb : 0 < b) (ht : 0 < t)
    (eqgen : qgen = 1 + 3 * exp ((-a) / t) + 5 * exp ((-b) / t))
    (ee1gen : e1gen = (3 * a * exp ((-a) / t) + 5 * b * exp ((-b) / t)) / qgen) :
    t ^ 2 * deriv (fun t ↦ log (1 + 3 * exp ((-a) / t) + 5 * exp ((-b) / t))) t = e1gen := by
  subst ee1gen eqgen
  have hder : HasDerivAt (fun t ↦ log (1 + 3 * exp ((-a) / t) + 5 * exp ((-b) / t))) _ t :=
    (((((hasDerivAt_const _ (-a)).fun_div (hasDerivAt_id' _) (by positivity)).exp.const_mul 3).const_add 1).fun_add (((hasDerivAt_const _ (-b)).fun_div (hasDerivAt_id' _) (by positivity)).exp.const_mul 5)).log (by positivity)
  rw [hder.deriv]
  field_simp
  ring

/-- For the three-level gas with internal partition function q, the chemical potential counted from the lowest level, −t ln((√t)⁵ q/pp), has the derivative t/pp with respect to pressure at fixed temperature. -/
theorem three_level_chemical_potential_pressure_derivative (a b t pp : ℝ) (ha : 0 < a) (hb : 0 < b) (ht : 0 < t) (hpp : 0 < pp) :
    deriv (fun pp ↦ (-t) * log ((√t) ^ 5 * (1 + 3 * exp ((-a) / t) + 5 * exp ((-b) / t)) / pp)) pp = t / pp := by
  have hder : HasDerivAt (fun pp ↦ (-t) * log ((√t) ^ 5 * (1 + 3 * exp ((-a) / t) + 5 * exp ((-b) / t)) / pp)) _ pp :=
    (((hasDerivAt_const _ ((√t) ^ 5 * (1 + 3 * exp ((-a) / t) + 5 * exp ((-b) / t)))).fun_div (hasDerivAt_id' _) (by positivity)).log (by positivity)).const_mul (-t)
  rw [hder.deriv]
  field_simp
  ring

/-- For x > 0, the summand (2x + 1) exp[−a x(x + 1)] of the rotational partition function has the derivative −(2x³ + 3x² + x) with respect to a at a = 0. -/
theorem rotational_summand_linear_coefficient (x : ℝ) (hx : 0 < x) :
    deriv (fun a ↦ (2 * x + 1) * exp ((-a) * x * (x + 1))) 0 = -(2 * x ^ 3 + 3 * x ^ 2 + x) := by
  have hder : HasDerivAt (fun a ↦ (2 * x + 1) * exp ((-a) * x * (x + 1))) _ 0 :=
    (((hasDerivAt_id' _).fun_neg.mul_const x).mul_const (x + 1)).exp.const_mul (2 * x + 1)
  rw [hder.deriv]
  simp
  ring

/-- The expression 7t/2 − a/3 + b/(exp(b/t) − 1), which is the diatomic molar enthalpy increment over the gas constant R in the approximation t ≫ a, has the temperature derivative C_p/R = 7/2 + (b/t)² exp(b/t)/(exp(b/t) − 1)². -/
theorem diatomic_heat_capacity_from_enthalpy (a b t : ℝ) (ha : 0 < a) (hb : 0 < b) (ht : 0 < t) (hne : exp (b / t) - 1 ≠ 0)
    (hne1 : (exp (b / t) - 1) ^ 2 ≠ 0) :
    deriv (fun t ↦ 7 * t / 2 - a / 3 + b / (exp (b / t) - 1)) t = 7 / 2 + (b / t) ^ 2 * exp (b / t) / (exp (b / t) - 1) ^ 2 := by
  have hder : HasDerivAt (fun t ↦ 7 * t / 2 - a / 3 + b / (exp (b / t) - 1)) _ t :=
    ((((hasDerivAt_id' _).const_mul 7).div_const 2).sub_const (a / 3)).fun_add ((hasDerivAt_const _ b).fun_div (((hasDerivAt_const _ b).fun_div (hasDerivAt_id' _) (by positivity)).exp.sub_const 1) hne)
  rw [hder.deriv]
  ring

end DerivativeIdentitiesForTheThermodynamicFunctions
